import Mathlib

/-!
# Nitrogen-to-titanium ratio in a target eroded by Ar⁺ and N₂⁺ ions

A flat titanium target is eroded by Ar⁺ and N₂⁺ ions of constant total flux J. A fraction fs of the ions are N₂⁺, each implanting two nitrogen atoms; Ys titanium atoms are sputtered per ion. Nitrogen does not diffuse and leaves only by sputtering, in its surface proportion. "Ratio" means nitrogen atoms per titanium atom, and t is time.

In the two-layer model, two uniform layers, each holding M titanium atoms per area, move with the surface. The surface layer has ratio r1s and receives the fraction 1 − q of the implanted nitrogen; the buried layer has ratio r2s and receives the fraction q. tau = J·Ys·t/M counts the layer contents eroded.

In the continuous model, x is depth in titanium atoms per area, and v = J·Ys is the erosion rate. The example implantation profile p(x) = x·exp(−x/a)/a² peaks at depth a.
-/

open Real

namespace NitrogenToTitaniumRatioInA

/-- The ratio r2s = (2·fs/Ys)·q·(1 − exp(−tau)) satisfies the nitrogen balance of the buried layer, d(r2s)/d(tau) = −r2s + (2·fs/Ys)·q, for tau > 0. -/
theorem buried_layer_ratio_satisfies_balance (fs Ys tau q r2s : ℝ) (hfs : 0 < fs) (hYs : 0 < Ys) (htau : 0 < tau) (hq : 0 < q)
    (er2s : r2s = 2 * fs / Ys * q * (1 - exp (-tau))) :
    deriv (fun tau ↦ 2 * fs / Ys * q * (1 - exp (-tau))) tau = (-r2s) + 2 * fs / Ys * q := by
  subst er2s
  have hder : HasDerivAt (fun tau ↦ 2 * fs / Ys * q * (1 - exp (-tau))) _ tau :=
    ((hasDerivAt_id' _).fun_neg.exp.const_sub 1).const_mul (2 * fs / Ys * q)
  rw [hder.deriv]
  ring

/-- With r2s = (2·fs/Ys)·q·(1 − exp(−tau)), the ratio r1s = (2·fs/Ys)·(1 − exp(−tau)·(1 + q·tau)) satisfies the nitrogen balance of the surface layer, d(r1s)/d(tau) = r2s − r1s + (2·fs/Ys)·(1 − q), for tau > 0. -/
theorem surface_layer_ratio_satisfies_balance (fs Ys tau q r1s r2s : ℝ) (hfs : 0 < fs) (hYs : 0 < Ys) (htau : 0 < tau) (hq : 0 < q)
    (er1s : r1s = 2 * fs / Ys * (1 - exp (-tau) * (1 + q * tau)))
    (er2s : r2s = 2 * fs / Ys * q * (1 - exp (-tau))) :
    deriv (fun tau ↦ 2 * fs / Ys * (1 - exp (-tau) * (1 + q * tau))) tau = r2s - r1s + 2 * fs / Ys * (1 - q) := by
  subst er2s er1s
  have hder : HasDerivAt (fun tau ↦ 2 * fs / Ys * (1 - exp (-tau) * (1 + q * tau))) _ tau :=
    (((hasDerivAt_id' _).fun_neg.exp.fun_mul (((hasDerivAt_id' _).const_mul q).const_add 1)).const_sub 1).const_mul (2 * fs / Ys)
  rw [hder.deriv]
  ring

/-- For the example implantation profile p, the ratio r(x) = (2·fs/Ys)·(1 + x/a)·exp(−x/a) satisfies the steady nitrogen balance Ys·dr/dx + 2·fs·p(x) = 0 at every depth x > 0. -/
theorem example_depth_distribution_satisfies_steady_balance (fs Ys x a : ℝ) (hfs : 0 < fs) (hYs : 0 < Ys) (hx : 0 < x) (ha : 0 < a) :
    Ys * deriv (fun x ↦ 2 * fs / Ys * (1 + x / a) * exp ((-x) / a)) x + 2 * fs * x * exp ((-x) / a) / a ^ 2 = 0 := by
  have hder : HasDerivAt (fun x ↦ 2 * fs / Ys * (1 + x / a) * exp ((-x) / a)) _ x :=
    ((((hasDerivAt_id' _).div_const a).const_add 1).const_mul (2 * fs / Ys)).fun_mul ((hasDerivAt_id' _).fun_neg.div_const a).exp
  rw [hder.deriv]
  field_simp
  ring

/-- At the surface, x = 0, the steady ratio (2·fs/Ys)·(1 + x/a)·exp(−x/a) equals 2·fs/Ys, whatever the peak depth a of the example profile. -/
theorem example_steady_surface_ratio_independent_of_peak_depth (fs Ys a : ℝ) (hfs : 0 < fs) (hYs : 0 < Ys) (ha : 0 < a) :
    2 * fs / Ys * (1 + 0 / a) * exp ((-0) / a) = 2 * fs / Ys := by
  norm_num

/-- For the example implantation profile p, the ratio r(x, t) = (2·fs/Ys)·[(1 + x/a)·exp(−x/a) − (1 + (x + v·t)/a)·exp(−(x + v·t)/a)] satisfies the time-dependent nitrogen balance ∂r/∂t = v·∂r/∂x + (2·fs·v/Ys)·p(x) for x > 0 and t > 0. -/
theorem example_transient_satisfies_continuous_balance (fs Ys x a t v : ℝ) (hfs : 0 < fs) (hYs : 0 < Ys) (hx : 0 < x) (ha : 0 < a) (ht : 0 < t)
    (hv : 0 < v) :
    deriv (fun t ↦ 2 * fs / Ys * ((1 + x / a) * exp ((-x) / a) - (1 + (x + v * t) / a) * exp ((-(x + v * t)) / a))) t = v * deriv (fun x ↦ 2 * fs / Ys * ((1 + x / a) * exp ((-x) / a) - (1 + (x + v * t) / a) * exp ((-(x + v * t)) / a))) x + 2 * fs * v / Ys * x * exp ((-x) / a) / a ^ 2 := by
  have hder1 : HasDerivAt (fun t ↦ 2 * fs / Ys * ((1 + x / a) * exp ((-x) / a) - (1 + (x + v * t) / a) * exp ((-(x + v * t)) / a))) _ t :=
    (((((((hasDerivAt_id' _).const_mul v).const_add x).div_const a).const_add 1).fun_mul ((((hasDerivAt_id' _).const_mul v).const_add x).fun_neg.div_const a).exp).const_sub ((1 + x / a) * exp ((-x) / a))).const_mul (2 * fs / Ys)
  have hder2 : HasDerivAt (fun x ↦ 2 * fs / Ys * ((1 + x / a) * exp ((-x) / a) - (1 + (x + v * t) / a) * exp ((-(x + v * t)) / a))) _ x :=
    (((((hasDerivAt_id' _).div_const a).const_add 1).fun_mul ((hasDerivAt_id' _).fun_neg.div_const a).exp).fun_sub (((((hasDerivAt_id' _).add_const (v * t)).div_const a).const_add 1).fun_mul (((hasDerivAt_id' _).add_const (v * t)).fun_neg.div_const a).exp)).const_mul (2 * fs / Ys)
  rw [hder1.deriv, hder2.deriv]
  ring

end NitrogenToTitaniumRatioInA
